import Mathlib

/-!
# Critical hole radius for break-up of an interfacial oxide

An oxide of thickness d lies between polysilicon and crystalline silicon. A silicon-filled cylindrical hole of radius r runs through it. gi is the energy per area of a silicon-oxide interface (flat faces and hole wall alike), gb that of the polysilicon-crystal boundary inside the hole. Temperature, phase volumes and bulk energies are fixed; strain is neglected. If displaced oxide adds no interface area, the energy relative to the intact film is ΔG = 2π·r·d·gi − π·r²·(2·gi − gb), named dG. A hole grows where ΔG decreases with r. For 2·gi > gb the critical radius is r* = d·gi/(2·gi − gb). A wrong count, removing only one of the two oxide faces, has gi − gb in place of 2·gi − gb. In one check, the displaced oxide uniformly thickens the remaining film in a cell of area Ac. r, d, gi, gb and Ac are positive.
-/

open Real

namespace CriticalHoleRadiusForBreakUp

/-- The wrong energy, which counts only one removed oxide face, has derivative 2π·(d·gi + r·(gb − gi)) with respect to the hole radius. -/
theorem one_face_miscount_energy_slope (r d gi gb : ℝ) (hr : 0 < r) (hd : 0 < d) (hgi : 0 < gi) (hgb : 0 < gb) :
    deriv (fun r ↦ 2 * π * r * d * gi - π * r ^ 2 * (gi - gb)) r = 2 * π * (d * gi + r * (gb - gi)) := by
  have hder : HasDerivAt (fun r ↦ 2 * π * r * d * gi - π * r ^ 2 * (gi - gb)) _ r :=
    ((((hasDerivAt_id' _).const_mul (2 * π)).mul_const d).mul_const gi).fun_sub ((((hasDerivAt_id' _).fun_pow 2).const_mul π).mul_const (gi - gb))
  rw [hder.deriv]
  ring

/-- With both removed oxide faces counted, the derivative of the hole energy ΔG with respect to the radius is 2π·(d·gi − r·(2·gi − gb)). -/
theorem hole_energy_slope (r d gi gb : ℝ) (hr : 0 < r) (hd : 0 < d) (hgi : 0 < gi) (hgb : 0 < gb) :
    deriv (fun r ↦ 2 * π * r * d * gi - π * r ^ 2 * (2 * gi - gb)) r = 2 * π * (d * gi - r * (2 * gi - gb)) := by
  have hder : HasDerivAt (fun r ↦ 2 * π * r * d * gi - π * r ^ 2 * (2 * gi - gb)) _ r :=
    ((((hasDerivAt_id' _).const_mul (2 * π)).mul_const d).mul_const gi).fun_sub ((((hasDerivAt_id' _).fun_pow 2).const_mul π).mul_const (2 * gi - gb))
  rw [hder.deriv]
  ring

/-- For 2·gi ≠ gb, the derivative of the hole energy with respect to the radius equals 2π·(2·gi − gb)·(r* − r), where r* = d·gi/(2·gi − gb). -/
theorem hole_energy_slope_factored (r d gi gb : ℝ) (hr : 0 < r) (hd : 0 < d) (hgi : 0 < gi) (hgb : 0 < gb)
    (hne : 2 * gi - gb ≠ 0) :
    deriv (fun r ↦ 2 * π * r * d * gi - π * r ^ 2 * (2 * gi - gb)) r = 2 * π * (2 * gi - gb) * (d * gi / (2 * gi - gb) - r) := by
  have hder : HasDerivAt (fun r ↦ 2 * π * r * d * gi - π * r ^ 2 * (2 * gi - gb)) _ r :=
    ((((hasDerivAt_id' _).const_mul (2 * π)).mul_const d).mul_const gi).fun_sub ((((hasDerivAt_id' _).fun_pow 2).const_mul π).mul_const (2 * gi - gb))
  rw [hder.deriv]
  field_simp
  ring

/-- For 2·gi ≠ gb, the expression for the hole energy evaluated at r* = d·gi/(2·gi − gb) equals π·d²·gi²/(2·gi − gb). -/
theorem hole_energy_at_critical_radius (d gi gb : ℝ) (hd : 0 < d) (hgi : 0 < gi) (hgb : 0 < gb) (hne : 2 * gi - gb ≠ 0) :
    2 * π * (d * gi / (2 * gi - gb)) * d * gi - π * (d * gi / (2 * gi - gb)) ^ 2 * (2 * gi - gb) = π * d ^ 2 * gi ^ 2 / (2 * gi - gb) := by
  field_simp
  ring

/-- For 2·gi ≠ gb, the hole energy factors as π·r·(2·gi − gb)·(2·r* − r), where r* = d·gi/(2·gi − gb). -/
theorem hole_energy_factored (r d gi gb dG : ℝ) (hr : 0 < r) (hd : 0 < d) (hgi : 0 < gi) (hgb : 0 < gb)
    (hne : 2 * gi - gb ≠ 0) (edG : dG = 2 * π * r * d * gi - π * r ^ 2 * (2 * gi - gb)) :
    dG = π * r * (2 * gi - gb) * (2 * d * gi / (2 * gi - gb) - r) := by
  subst edG
  field_simp

/-- Let x = π·r²/Ac be the area fraction of the hole, with x ≠ 1. The wall energy 2π·r·d·gi/(1 − x) for a film thickened to d/(1 − x) has derivative 2π·d·gi·(1 + x)/(1 − x)² with respect to r. -/
theorem wall_energy_slope_with_displaced_oxide (r d gi Ac : ℝ) (hr : 0 < r) (hd : 0 < d) (hgi : 0 < gi) (hAc : 0 < Ac)
    (hne : 1 - π * r ^ 2 / Ac ≠ 0) (hne1 : (1 - π * r ^ 2 / Ac) ^ 2 ≠ 0) :
    deriv (fun r ↦ 2 * π * r * d * gi / (1 - π * r ^ 2 / Ac)) r = 2 * π * d * gi * (1 + π * r ^ 2 / Ac) / (1 - π * r ^ 2 / Ac) ^ 2 := by
  have hder : HasDerivAt (fun r ↦ 2 * π * r * d * gi / (1 - π * r ^ 2 / Ac)) _ r :=
    ((((hasDerivAt_id' _).const_mul (2 * π)).mul_const d).mul_const gi).fun_div (((((hasDerivAt_id' _).fun_pow 2).const_mul π).div_const Ac).const_sub 1) hne
  rw [hder.deriv]
  ring

/-- For gi ≠ gb, the quotient (2·gi − gb)/(gi − gb), which is the ratio of the wrong critical radius d·gi/(gi − gb) to r* when gi > gb, equals 1 + gi/(gi − gb). -/
theorem one_face_miscount_radius_ratio (gi gb : ℝ) (hgi : 0 < gi) (hgb : 0 < gb) (hne : gi - gb ≠ 0) :
    (2 * gi - gb) / (gi - gb) = 1 + gi / (gi - gb) := by
  field_simp
  ring

/-- For gi ≠ gb, the wrong energy expression evaluated at r = d·gi/(gi − gb) equals π·d²·gi²/(gi − gb). -/
theorem one_face_miscount_energy_at_its_critical_radius (d gi gb : ℝ) (hd : 0 < d) (hgi : 0 < gi) (hgb : 0 < gb) (hne : gi - gb ≠ 0) :
    2 * π * (d * gi / (gi - gb)) * d * gi - π * (d * gi / (gi - gb)) ^ 2 * (gi - gb) = π * d ^ 2 * gi ^ 2 / (gi - gb) := by
  field_simp
  ring

/-- The outward driving force per length of rim, defined as minus the derivative of ΔG with respect to r divided by the circumference 2π·r, equals 2·gi − gb − gi·d/r. -/
theorem driving_force_per_rim_length (r d gi gb : ℝ) (hr : 0 < r) (hd : 0 < d) (hgi : 0 < gi) (hgb : 0 < gb) :
    (-deriv (fun r ↦ 2 * π * r * d * gi - π * r ^ 2 * (2 * gi - gb)) r) / (2 * π * r) = 2 * gi - gb - gi * d / r := by
  have hder : HasDerivAt (fun r ↦ 2 * π * r * d * gi - π * r ^ 2 * (2 * gi - gb)) _ r :=
    ((((hasDerivAt_id' _).const_mul (2 * π)).mul_const d).mul_const gi).fun_sub ((((hasDerivAt_id' _).fun_pow 2).const_mul π).mul_const (2 * gi - gb))
  rw [hder.deriv]
  field_simp
  ring

end CriticalHoleRadiusForBreakUp
